import Mathlib

/-!
# Surface fields and thin-film impedance shift in infrared reflection from a metal

A p-polarised plane wave of amplitude E₀ and vacuum wave number k meets a flat metal at an angle θ from the normal. Here cs is cos θ, so 1 − cs² is sin²θ, and b is the bare metal's surface impedance in units of the vacuum impedance. The bare reflection coefficient is r = (cs − b)/(cs + b). Just above the bare metal, the normal electric field is E₀ sin θ (1 + r) and the tangential field is E₀ cs (1 − r).

A film of thickness d has relative permittivities et along the surface and ez along the normal. To first order in d, it shifts the surface impedance by −ikdX, where X = 1 − sin²θ/ez − et·b².

These expressions are premises. The theorems are algebraic identities for positive real cs, b, et and ez; physically, b, et and ez are generally complex.
-/

open Real

namespace SurfaceFieldsAndThinFilmImpedance

/-- For positive real cs and b, the factor 1 + r, which is the normal field at the bare metal surface divided by E₀ sin θ, equals 2·cs/(cs + b). -/
theorem normal_surface_field_factor (b cs : ℝ) (hb : 0 < b) (hcs : 0 < cs) :
    1 + (cs - b) / (cs + b) = 2 * cs / (cs + b) := by
  field_simp
  ring

/-- For positive real cs and b, the factor cs·(1 − r), which is the tangential field at the bare metal surface divided by E₀, equals 2·cs·b/(cs + b). -/
theorem tangential_surface_field_factor (b cs : ℝ) (hb : 0 < b) (hcs : 0 < cs) :
    cs * (1 - (cs - b) / (cs + b)) = 2 * cs * b / (cs + b) := by
  field_simp
  ring

/-- For positive real cs, b, et and ez, the factor X in the film's impedance shift is the sum of the film-independent part cs² − b², the normal term sin²θ·(1 − 1/ez) and the tangential term −b²·(et − 1). -/
theorem impedance_shift_factor_split (et ez b cs : ℝ) (het : 0 < et) (hez : 0 < ez) (hb : 0 < b) (hcs : 0 < cs) :
    1 - (1 - cs ^ 2) / ez - et * b ^ 2 = cs ^ 2 - b ^ 2 + (1 - cs ^ 2) * (1 - 1 / ez) - b ^ 2 * (et - 1) := by
  ring

end SurfaceFieldsAndThinFilmImpedance
